import Mathlib

/-!
# Chlorine etching of a model GaAs surface: flux order and vacant sites

Chlorine atoms etch a model GaAs surface. An atom sticks with probability ss on a vacant site and is reflected from an occupied one. Gs is the local flux of atoms, and θ is the fraction of occupied sites. Products remove chlorine at the rate qs·θ per area, where the loss coefficient qs is the rate constant of product loss times the site density. Gs, ss and qs are positive.

The premise is a steady state in which the uptake ss·Gs·(1 − θ) equals the loss qs·θ, so θ = ss·Gs/(ss·Gs + qs). The loss is then qs·ss·Gs/(ss·Gs + qs), and the etch rate is a constant multiple of it. The uptake can be written ss·Gs/(1 + ss·Gs/qs). With the dimensionless flux y = ss·Gs/qs, the coverage is θ = y/(1 + y) and the vacant fraction is 1 − θ = 1/(1 + y). The function log is the natural logarithm.
-/

open Real

namespace ChlorineEtchingOfAModelGaas

/-- At fixed ss and qs, Gs times the derivative of ln(qs·θ) with respect to Gs equals 1 − θ. That is, the order of the steady loss rate in the local flux, d ln(qs·θ)/d ln Gs, is the vacant fraction. -/
theorem flux_order_eq_vacant_fraction (Gs ss qs : ℝ) (hGs : 0 < Gs) (hss : 0 < ss) (hqs : 0 < qs) :
    Gs * deriv (fun Gs ↦ log (qs * ss * Gs / (ss * Gs + qs))) Gs = 1 - ss * Gs / (ss * Gs + qs) := by
  have hder : HasDerivAt (fun Gs ↦ log (qs * ss * Gs / (ss * Gs + qs))) _ Gs :=
    (((hasDerivAt_id' _).const_mul (qs * ss)).fun_div (((hasDerivAt_id' _).const_mul ss).add_const qs) (by positivity)).log (by positivity)
  rw [hder.deriv]
  field_simp

/-- At fixed Gs and ss, qs times the derivative of ln(qs·θ) with respect to qs equals θ. That is, the order of the steady loss rate in the loss coefficient, d ln(qs·θ)/d ln qs, is the coverage. -/
theorem loss_coefficient_order_eq_coverage (Gs ss qs : ℝ) (hGs : 0 < Gs) (hss : 0 < ss) (hqs : 0 < qs) :
    qs * deriv (fun qs ↦ log (qs * ss * Gs / (ss * Gs + qs))) qs = ss * Gs / (ss * Gs + qs) := by
  have hder : HasDerivAt (fun qs ↦ log (qs * ss * Gs / (ss * Gs + qs))) _ qs :=
    ((((hasDerivAt_id' _).mul_const ss).mul_const Gs).fun_div ((hasDerivAt_id' _).const_add (ss * Gs)) (by positivity)).log (by positivity)
  rw [hder.deriv]
  field_simp
  ring

/-- At fixed ss and qs, the derivative of the steady uptake with respect to the flux Gs equals ss·(1 − θ)², the sticking probability times the square of the vacant fraction. -/
theorem marginal_uptake_eq_sticking_mul_vacant_fraction_sq (Gs ss qs : ℝ) (hGs : 0 < Gs) (hss : 0 < ss) (hqs : 0 < qs) :
    deriv (fun Gs ↦ ss * Gs / (1 + ss * Gs / qs)) Gs = ss * (1 - ss * Gs / (ss * Gs + qs)) ^ 2 := by
  have hder : HasDerivAt (fun Gs ↦ ss * Gs / (1 + ss * Gs / qs)) _ Gs :=
    ((hasDerivAt_id' _).const_mul ss).fun_div ((((hasDerivAt_id' _).const_mul ss).div_const qs).const_add 1) (by positivity)
  rw [hder.deriv]
  field_simp
  ring

/-- For positive y, y times the derivative of the vacant fraction 1/(1 + y) with respect to y equals −y/(1 + y) times 1/(1 + y). That is, d(1 − θ)/d ln y = −θ·(1 − θ). -/
theorem vacant_fraction_slope_in_log_flux (y : ℝ) (hy : 0 < y) :
    y * deriv (fun y ↦ 1 / (1 + y)) y = (-(y / (1 + y))) * (1 / (1 + y)) := by
  have hder : HasDerivAt (fun y ↦ 1 / (1 + y)) _ y :=
    (hasDerivAt_const _ 1).fun_div ((hasDerivAt_id' _).const_add 1) (by positivity)
  rw [hder.deriv]
  field_simp
  ring

end ChlorineEtchingOfAModelGaas
